import Mathlib

/-!
# Energy of a magnetoelectric antiferromagnetic film on a ferromagnet

A thin film of a magnetoelectric antiferromagnet such as Cr₂O₃ lies on a fixed ferromagnet. Its order parameter is uniform and makes the angle x with the easy axis, which is the film normal; the two domains are x = 0 and x = π. The model takes the energy per volume as k sin² x − g cos x, with g = al·ef·hf + jj/d. Here k is the anisotropy constant, al the magnetoelectric coefficient, ef and hf the components of the electric and magnetic fields along the easy axis, jj the interface energy per area that favours x = 0, and d the film thickness. Terms that do not depend on x are left out. All quantities except x and g are taken as positive where they occur.
-/

open Real

namespace EnergyOfAMagnetoelectricAntiferromagneticFilm

/-- The derivative of the energy density with respect to the angle x of the order parameter is sin x · (2k cos x + al·ef·hf + jj/d). -/
theorem deriv_energy_density_wrt_angle (k al ef hf jj d x : ℝ) (hk : 0 < k) (hal : 0 < al) (hef : 0 < ef) (hhf : 0 < hf)
    (hjj : 0 < jj) (hd : 0 < d) :
    deriv (fun x ↦ k * (sin x) ^ 2 - (al * ef * hf + jj / d) * cos x) x = sin x * (2 * k * cos x + al * ef * hf + jj / d) := by
  have hder : HasDerivAt (fun x ↦ k * (sin x) ^ 2 - (al * ef * hf + jj / d) * cos x) _ x :=
    (((hasDerivAt_id' _).sin.fun_pow 2).const_mul k).fun_sub ((hasDerivAt_id' _).cos.const_mul (al * ef * hf + jj / d))
  rw [hder.deriv]
  ring

/-- The derivative of the energy density with respect to the electric field ef, at fixed angle and magnetic field, is −al·hf·cos x. It does not contain the interface energy jj. -/
theorem deriv_energy_density_wrt_electric_field (k al ef hf jj d x : ℝ) (hk : 0 < k) (hal : 0 < al) (hef : 0 < ef) (hhf : 0 < hf)
    (hjj : 0 < jj) (hd : 0 < d) :
    deriv (fun ef ↦ k * (sin x) ^ 2 - (al * ef * hf + jj / d) * cos x) ef = (-al) * hf * cos x := by
  have hder : HasDerivAt (fun ef ↦ k * (sin x) ^ 2 - (al * ef * hf + jj / d) * cos x) _ ef :=
    (((((hasDerivAt_id' _).const_mul al).mul_const hf).add_const (jj / d)).mul_const (cos x)).const_sub (k * (sin x) ^ 2)
  rw [hder.deriv]
  ring

/-- The energy density of the domain x = π exceeds that of the domain x = 0 by 2g. -/
theorem energy_density_difference_between_domains (k g : ℝ) (hk : 0 < k) :
    k * (sin π) ^ 2 - g * cos π - (k * (sin 0) ^ 2 - g * cos 0) = 2 * g := by
  simp
  ring

end EnergyOfAMagnetoelectricAntiferromagneticFilm
